import Mathlib

/-!
# Trap-limited hydrogen diffusion in a buried p-GaN stripe

Hydrogen leaves a buried stripe of Mg-doped GaN through its two side walls, which are perfect sinks. Mobile H⁺ diffuses and drifts in the internal field, while hydrogen bound to Mg acceptors is immobile. Trapping and release follow mass action and are fast compared with diffusion, and the layer is locally neutral.

u is the density of mobile hydrogen, n0 the total density of acceptors, mtrap the density of Mg–H complexes and k0 their dissociation constant. The total hydrogen density is u + n0·u/(k0 + u).

For the temperature dependence, b = 1/(k_B·T), em is the migration energy and eb the binding energy. The diffusivity of mobile hydrogen is proportional to exp(−em·b), and the dissociation constant is kb = ns·exp(−eb·b) with constant prefactor ns.
-/

open Real

namespace TrapLimitedHydrogenDiffusionInA

/-- If the density of Mg–H complexes is n0·u/(k0 + u), trapping and release of hydrogen balance under mass action. -/
theorem trapping_balances_release (u n0 k0 mtrap : ℝ) (hu : 0 < u) (hn0 : 0 < n0) (hk0 : 0 < k0)
    (emtrap : mtrap = n0 * u / (k0 + u)) :
    u * (n0 - mtrap) = k0 * mtrap := by
  subst emtrap
  field_simp
  ring

/-- At zero hydrogen density, the effective diffusivity of the total hydrogen is 1/(1 + n0/k0) times the diffusivity of mobile hydrogen. -/
theorem effective_diffusivity_ratio_at_zero_hydrogen (n0 k0 : ℝ) (hn0 : 0 < n0) (hk0 : 0 < k0)
    (hne : deriv (fun u ↦ u + n0 * u / (k0 + u)) 0 ≠ 0) (hne1 : k0 + 0 ≠ 0)
    (hne2 : n0 - (0 + n0 * 0 / (k0 + 0)) ≠ 0) :
    1 / deriv (fun u ↦ u + n0 * u / (k0 + u)) 0 + 0 / (n0 - (0 + n0 * 0 / (k0 + 0))) = 1 / (1 + n0 / k0) := by
  have hder : HasDerivAt (fun u ↦ u + n0 * u / (k0 + u)) _ 0 :=
    (hasDerivAt_id' _).fun_add (((hasDerivAt_id' _).const_mul n0).fun_div ((hasDerivAt_id' _).const_add k0) (by positivity))
  rw [hder.deriv]
  grind

/-- In the limit of vanishing hydrogen density, the diffusion time constant of a stripe of fixed width is proportional to (1 + n0/kb)/exp(−em·b). The derivative of the logarithm of this expression with respect to b, the apparent activation energy, is em + eb·n0/(n0 + kb). -/
theorem apparent_activation_energy_in_dilute_limit (n0 b em eb ns kb : ℝ) (hn0 : 0 < n0) (hb : 0 < b) (hem : 0 < em) (heb : 0 < eb)
    (hns : 0 < ns) (ekb : kb = ns * exp ((-eb) * b)) :
    deriv (fun b ↦ log ((1 + n0 / (ns * exp ((-eb) * b))) / exp ((-em) * b))) b = em + eb * n0 / (n0 + kb) := by
  subst ekb
  have hder : HasDerivAt (fun b ↦ log ((1 + n0 / (ns * exp ((-eb) * b))) / exp ((-em) * b))) _ b :=
    ((((hasDerivAt_const _ n0).fun_div (((hasDerivAt_id' _).const_mul (-eb)).exp.const_mul ns) (by positivity)).const_add 1).fun_div ((hasDerivAt_id' _).const_mul (-em)).exp (by positivity)).log (by positivity)
  rw [hder.deriv]
  field_simp
  ring

end TrapLimitedHydrogenDiffusionInA
